import Mathlib

/-!
# Effective dopant segregation at a growing oxide interface

An oxide grows on silicon at the rate v, and unit thickness of oxide consumes the thickness a of silicon. A dilute dopant does not diffuse in the oxide and is not stored at the interface. It enters the oxide with the consumed silicon and also by an exchange with the net flux r·(C_Si − m·C_ox), where C_Si and C_ox are its concentrations on the two sides of the interface, r is the constant transfer velocity and m is the equilibrium value of C_Si/C_ox. The flux balance gives this ratio during growth, the effective segregation coefficient meff = (v + r·m)/(a·v + r). For a·m ≠ 1, the quantity Y = 1/(1/a − meff) is a straight line in v, Y = a/(1 − a·m)·(1 + a·v/r).
-/

open Real

namespace EffectiveDopantSegregationAtAGrowing

/-- The derivative of the effective segregation coefficient with respect to the growth rate v is r·(1 − a·m)/(a·v + r)². -/
theorem deriv_effective_segregation_coefficient (a m r v : ℝ) (ha : 0 < a) (hm : 0 < m) (hr : 0 < r) (hv : 0 < v) :
    deriv (fun v ↦ (v + r * m) / (a * v + r)) v = r * (1 - a * m) / (a * v + r) ^ 2 := by
  have hder : HasDerivAt (fun v ↦ (v + r * m) / (a * v + r)) _ v :=
    ((hasDerivAt_id' _).add_const (r * m)).fun_div (((hasDerivAt_id' _).const_mul a).add_const r) (by positivity)
  rw [hder.deriv]
  ring

/-- The effective segregation coefficient is a weighted mean of m and 1/a, with the weights r/(r + a·v) and a·v/(r + a·v). -/
theorem effective_coefficient_eq_weighted_mean (a m r v meff : ℝ) (ha : 0 < a) (hm : 0 < m) (hr : 0 < r) (hv : 0 < v)
    (emeff : meff = (v + r * m) / (a * v + r)) :
    meff = r / (r + a * v) * m + a * v / (r + a * v) / a := by
  subst emeff
  field_simp
  ring

/-- The equilibrium segregation coefficient m equals 1/a minus the reciprocal of the intercept of the line Y at v = 0. -/
theorem equilibrium_coefficient_from_intercept (a m r : ℝ) (ha : 0 < a) (hm : 0 < m) (hr : 0 < r)
    (hne : a / (1 - a * m) * (1 + a * 0 / r) ≠ 0) (hne1 : 1 - a * m ≠ 0) :
    1 / a - 1 / (a / (1 - a * m) * (1 + a * 0 / r)) = m := by
  field_simp
  ring

/-- The transfer velocity r equals a times the intercept of the line Y at v = 0, divided by the slope of the line in v. -/
theorem transfer_velocity_from_intercept_and_slope (a m r v : ℝ) (ha : 0 < a) (hm : 0 < m) (hr : 0 < r) (hv : 0 < v)
    (hne : deriv (fun v ↦ a / (1 - a * m) * (1 + a * v / r)) v ≠ 0) (hne1 : 1 - a * m ≠ 0) :
    a * (a / (1 - a * m) * (1 + a * 0 / r)) / deriv (fun v ↦ a / (1 - a * m) * (1 + a * v / r)) v = r := by
  have hder : HasDerivAt (fun v ↦ a / (1 - a * m) * (1 + a * v / r)) _ v :=
    ((((hasDerivAt_id' _).const_mul a).div_const r).const_add 1).const_mul (a / (1 - a * m))
  rw [hder.deriv]
  field_simp
  ring

end EffectiveDopantSegregationAtAGrowing
